import Mathlib

/-!
# Virtual metrology with correlated errors versus periodic measurement of oxide thickness

Oxide thickness drifts as a Gaussian random walk with step variance q per batch. It is either measured exactly every nn-th batch (average estimation error variance q(nn−1)/2) or read virtually every batch, with Gaussian errors of variance r and correlation p^lag, independent of the drift. The following steady-state formulas are taken as given.

For an exponential average weighting the previous estimate by t, Ffixs is the estimation error variance and covs the covariance between estimation error (true minus estimate) and next reading error. For the best (Kalman) filter, f is the estimation error variance; the innovation has variance V=(1−p)²f+q+(1−p²)r and covariance C=(1−p)f+q with the prediction error. Stationarity requires C²=qV; gs denotes (1−p)/(1+p).

Virtual readings win for r below a threshold: R0s for independent errors (break-even weight t0s), R0s(1−t0s·p)/(1+t0s·p) for weight fixed at t0s, and Rstars for the best filter.
-/

open Real

namespace VirtualMetrologyWithCorrelatedErrorsVersus

/-- The expressions for the error variance Ffixs and the covariance covs of the fixed-weight average satisfy the steady-state variance balance (1−t²)·Ffixs = t²q + (1−t)²r − 2t(1−t)·covs. -/
theorem fixed_weight_variance_satisfies_steady_balance (q r p t Ffixs covs : ℝ) (hq : 0 < q) (hr : 0 < r) (hp : 0 < p) (ht : 0 < t)
    (hne : 1 - t ^ 2 ≠ 0) (hne1 : 1 - t * p ≠ 0)
    (eFfixs : Ffixs = t ^ 2 * q / (1 - t ^ 2) + (1 - t) / (1 + t) * (1 + t * p) / (1 - t * p) * r)
    (ecovs : covs = (-(1 - t)) * p * r / (1 - t * p)) :
    (1 - t ^ 2) * Ffixs = t ^ 2 * q + (1 - t) ^ 2 * r - 2 * t * (1 - t) * covs := by
  subst ecovs eFfixs
  field_simp
  ring

/-- The derivative of the fixed-weight threshold with respect to the correlation p, at p = 0, is −2·t0s·R0s. -/
theorem fixed_weight_threshold_slope_at_zero_correlation (q nn R0s t0s : ℝ) (hq : 0 < q) (hnn : 0 < nn) (hne : 1 + (nn - 1) / (nn + 1) * 0 ≠ 0)
    (eR0s : R0s = q * (nn ^ 2 - 1) / 4) (et0s : t0s = (nn - 1) / (nn + 1)) :
    deriv (fun p ↦ q * (nn ^ 2 - 1) / 4 * (1 - (nn - 1) / (nn + 1) * p) / (1 + (nn - 1) / (nn + 1) * p)) 0 = (-2) * t0s * R0s := by
  subst et0s eR0s
  have hder : HasDerivAt (fun p ↦ q * (nn ^ 2 - 1) / 4 * (1 - (nn - 1) / (nn + 1) * p) / (1 + (nn - 1) / (nn + 1) * p)) _ 0 :=
    ((((hasDerivAt_id' _).const_mul ((nn - 1) / (nn + 1))).const_sub 1).const_mul (q * (nn ^ 2 - 1) / 4)).fun_div (((hasDerivAt_id' _).const_mul ((nn - 1) / (nn + 1))).const_add 1) (by positivity)
  rw [hder.deriv]
  ring

/-- For the best filter, the difference C² − qV between the two sides of the stationarity condition equals (1−p²)·q·(f + gs·f²/q − r). -/
theorem best_filter_stationarity_residual_factors (q r f p gs : ℝ) (hq : 0 < q) (hr : 0 < r) (hf : 0 < f) (hp : 0 < p)
    (egs : gs = (1 - p) / (1 + p)) :
    ((1 - p) * f + q) ^ 2 - q * ((1 - p) ^ 2 * f + q + (1 - p ^ 2) * r) = (1 - p ^ 2) * q * (f + gs * f ^ 2 / q - r) := by
  subst egs
  field_simp
  ring

/-- The best-filter threshold Rstars = R0s·(1 − 2·t0s·p/(1+p)) equals q(nn−1)/2 + gs·q(nn−1)²/4. -/
theorem best_filter_threshold_two_forms_agree (q p nn R0s t0s Rstars gs : ℝ) (hq : 0 < q) (hp : 0 < p) (hnn : 0 < nn)
    (eR0s : R0s = q * (nn ^ 2 - 1) / 4) (et0s : t0s = (nn - 1) / (nn + 1))
    (eRstars : Rstars = R0s * (1 - 2 * t0s * p / (1 + p))) (egs : gs = (1 - p) / (1 + p)) :
    Rstars = q * (nn - 1) / 2 + gs * q * (nn - 1) ^ 2 / 4 := by
  subst egs eRstars et0s eR0s
  field_simp
  ring

/-- The derivative of the best-filter threshold with respect to the correlation p, at p = 0, is −2·t0s·R0s. -/
theorem best_filter_threshold_slope_at_zero_correlation (q nn R0s t0s : ℝ) (hq : 0 < q) (hnn : 0 < nn) (eR0s : R0s = q * (nn ^ 2 - 1) / 4)
    (et0s : t0s = (nn - 1) / (nn + 1)) :
    deriv (fun p ↦ q * (nn ^ 2 - 1) / 4 * (1 - 2 * ((nn - 1) / (nn + 1)) * p / (1 + p))) 0 = (-2) * t0s * R0s := by
  subst et0s eR0s
  have hder : HasDerivAt (fun p ↦ q * (nn ^ 2 - 1) / 4 * (1 - 2 * ((nn - 1) / (nn + 1)) * p / (1 + p))) _ 0 :=
    ((((hasDerivAt_id' _).const_mul (2 * ((nn - 1) / (nn + 1)))).fun_div ((hasDerivAt_id' _).const_add 1) (by positivity)).const_sub 1).const_mul (q * (nn ^ 2 - 1) / 4)
  rw [hder.deriv]
  ring

/-- The best-filter threshold minus the first-order threshold R0s·(1 − 2·t0s·p) equals 2·t0s·p²·R0s/(1+p). -/
theorem best_filter_threshold_minus_first_order_threshold (q p nn R0s t0s Rstars : ℝ) (hq : 0 < q) (hp : 0 < p) (hnn : 0 < nn)
    (eR0s : R0s = q * (nn ^ 2 - 1) / 4) (et0s : t0s = (nn - 1) / (nn + 1))
    (eRstars : Rstars = R0s * (1 - 2 * t0s * p / (1 + p))) :
    Rstars - R0s * (1 - 2 * t0s * p) = 2 * t0s * p ^ 2 / (1 + p) * R0s := by
  subst eRstars et0s eR0s
  field_simp
  ring

/-- Evaluated at p = 1, the formula for the best-filter threshold equals q(nn−1)/2, the average estimation error variance when every nn-th batch is measured. -/
theorem best_filter_threshold_formula_at_full_correlation (q nn : ℝ) (hq : 0 < q) (hnn : 0 < nn) :
    q * (nn ^ 2 - 1) / 4 * (1 - 2 * ((nn - 1) / (nn + 1)) * 1 / (1 + 1)) = q * (nn - 1) / 2 := by
  field_simp
  ring

/-- Against a measurement of every third batch, the best-filter threshold is 2q/(1+p). -/
theorem best_filter_threshold_for_every_third_batch (q p : ℝ) (hq : 0 < q) (hp : 0 < p) :
    q * (3 ^ 2 - 1) / 4 * (1 - 2 * ((3 - 1) / (3 + 1)) * p / (1 + p)) = 2 * q / (1 + p) := by
  field_simp
  ring

/-- Against a measurement of every third batch, the fixed-weight threshold is 2q(2−p)/(2+p). -/
theorem fixed_weight_threshold_for_every_third_batch (q p : ℝ) (hq : 0 < q) (hp : 0 < p) (hne : 1 + (3 - 1) / (3 + 1) * p ≠ 0) :
    q * (3 ^ 2 - 1) / 4 * (1 - (3 - 1) / (3 + 1) * p) / (1 + (3 - 1) / (3 + 1) * p) = 2 * q * (2 - p) / (2 + p) := by
  field_simp
  ring

end VirtualMetrologyWithCorrelatedErrorsVersus
